import Mathlib

/-!
# Power-law exponents of the drift velocity of a hopping oxygen vacancy

An oxygen vacancy of fixed charge q hops between equivalent sites along a uniform field F in an oxide. The barrier is symmetric, with its saddle midway between sites, and the field shifts energies without moving sites or saddles. Hops are independent and thermally activated, with attempt frequency ν per direction and both barriers large compared with kT. The drift velocity is then v = 2aν·exp(−Eₘ/kT)·sinh x, with x = qaF/(2kT).

In the theorems, w is the force qF, aa is the hop length a, em is the zero-field barrier height Eₘ, and th is the thermal energy kT, all positive. Thus x = w·aa/(2·th). The expression inside the logarithm is v/ν, taken as given; the constant ν does not affect logarithmic derivatives. The local power-law exponent of v in a parameter p is p·∂(ln v)/∂p, with the other parameters fixed.
-/

open Real

namespace PowerLawExponentsOfTheDrift

/-- The local power-law exponent of the drift velocity in the force qF is x coth x, where x = qaF/(2kT). -/
theorem drift_velocity_exponent_in_force (w aa em th : ℝ) (hw : 0 < w) (haa : 0 < aa) (hem : 0 < em) (hth : 0 < th) :
    w * deriv (fun w ↦ log (2 * aa * exp ((-em) / th) * sinh (w * aa / (2 * th)))) w = w * aa / (2 * th) / tanh (w * aa / (2 * th)) := by
  have hder : HasDerivAt (fun w ↦ log (2 * aa * exp ((-em) / th) * sinh (w * aa / (2 * th)))) _ w :=
    ((((hasDerivAt_id' _).mul_const aa).div_const (2 * th)).sinh.const_mul (2 * aa * exp ((-em) / th))).log (by positivity)
  rw [hder.deriv]
  rw [Real.tanh_eq_sinh_div_cosh]
  field_simp

/-- The local power-law exponent of the drift velocity in the hop length a is 1 + x coth x, where x = qaF/(2kT). -/
theorem drift_velocity_exponent_in_hop_length (w aa em th : ℝ) (hw : 0 < w) (haa : 0 < aa) (hem : 0 < em) (hth : 0 < th) :
    aa * deriv (fun aa ↦ log (2 * aa * exp ((-em) / th) * sinh (w * aa / (2 * th)))) aa = 1 + w * aa / (2 * th) / tanh (w * aa / (2 * th)) := by
  have hder : HasDerivAt (fun aa ↦ log (2 * aa * exp ((-em) / th) * sinh (w * aa / (2 * th)))) _ aa :=
    ((((hasDerivAt_id' _).const_mul 2).mul_const (exp ((-em) / th))).fun_mul (((hasDerivAt_id' _).const_mul w).div_const (2 * th)).sinh).log (by positivity)
  rw [hder.deriv]
  rw [Real.tanh_eq_sinh_div_cosh]
  field_simp

/-- The local power-law exponent of the drift velocity in the zero-field barrier height Eₘ is −Eₘ/kT. -/
theorem drift_velocity_exponent_in_barrier_height (w aa em th : ℝ) (hw : 0 < w) (haa : 0 < aa) (hem : 0 < em) (hth : 0 < th) :
    em * deriv (fun em ↦ log (2 * aa * exp ((-em) / th) * sinh (w * aa / (2 * th)))) em = (-em) / th := by
  have hder : HasDerivAt (fun em ↦ log (2 * aa * exp ((-em) / th) * sinh (w * aa / (2 * th)))) _ em :=
    ((((hasDerivAt_id' _).fun_neg.div_const th).exp.const_mul (2 * aa)).mul_const (sinh (w * aa / (2 * th)))).log (by positivity)
  rw [hder.deriv]
  field_simp

end PowerLawExponentsOfTheDrift
